import Mathlib

/-!
# Factorisation of energy denominators in Møller–Plesset theory and the excitation gap of minimal-basis H₂

In Møller–Plesset perturbation theory, each intermediate state of a diagram contributes the reciprocal of its excitation energy (signs omitted). For two diagram parts with no line between them, excitation energies add; a time ordering interleaves their vertices, keeping each part's order. xa, xb are the first part's positive excitation energies after its first and second vertex; ya, yb are the second part's. x, y are those of one-vertex parts or, in the unlinked fourth-order energy, of the double excitations created first and second.

For minimal-basis H₂ with bonding orbital g and antibonding orbital u, hg, hu are the diagonal one-electron integrals, Ja, Jb, Jc the Coulomb integrals J_gg, J_uu, J_gu, and Ks the exchange integral. The Hartree–Fock orbital energies are ε_g = hg + Ja and ε_u = hu + 2Jc − Ks.
-/

open Real

namespace FactorisationOfEnergyDenominatorsInM

/-- For two parts with one vertex each and positive excitation energies x and y, the products of reciprocal energy denominators of the two time orderings add up to 1/(x·y). -/
theorem denominators_factorise_one_and_one_vertex (x y : ℝ) (hx : 0 < x) (hy : 0 < y) :
    1 / (x + y) * (1 / x + 1 / y) = 1 / (x * y) := by
  field_simp
  ring

/-- For a part with two vertices and a part with one, the products of reciprocal energy denominators of the three time orderings add up to 1/(xa·xb·ya), the product of the factors of the separate parts. -/
theorem denominators_factorise_two_and_one_vertices (xa xb ya : ℝ) (hxa : 0 < xa) (hxb : 0 < xb) (hya : 0 < ya) :
    1 / (xa * xb * (xb + ya)) + 1 / (xa * (xa + ya) * (xb + ya)) + 1 / (ya * (xa + ya) * (xb + ya)) = 1 / (xa * xb * ya) := by
  field_simp
  ring

/-- For two parts with two vertices each, the products of reciprocal energy denominators of the six time orderings, which share the last denominator xb + yb, add up to 1/(xa·xb·ya·yb). -/
theorem denominators_factorise_two_and_two_vertices (xa xb ya yb : ℝ) (hxa : 0 < xa) (hxb : 0 < xb) (hya : 0 < ya) (hyb : 0 < yb) :
    (1 / (xa * xb * (xb + ya)) + 1 / (xa * (xa + ya) * (xb + ya)) + 1 / (xa * (xa + ya) * (xa + yb)) + 1 / (ya * (xa + ya) * (xb + ya)) + 1 / (ya * (xa + ya) * (xa + yb)) + 1 / (ya * yb * (xa + yb))) / (xb + yb) = 1 / (xa * xb * ya * yb) := by
  field_simp
  ring

/-- For two double excitations with positive energies x and y, created in that order, the products of reciprocal energy denominators of the two unlinked fourth-order orderings, in which either excitation is removed first, add up to 1/(x²·y). -/
theorem unlinked_fourth_order_denominators_factorise (x y : ℝ) (hx : 0 < x) (hy : 0 < y) :
    1 / (x * (x + y) * x) + 1 / (y * (x + y) * x) = 1 / (x ^ 2 * y) := by
  field_simp
  ring

/-- In minimal-basis H₂, the electronic energy 2hu + Jb of the configuration u² minus the electronic energy 2hg + Ja of g² equals twice the orbital energy gap, 2(ε_u − ε_g), plus Ja + Jb − 4Jc + 2Ks. -/
theorem h2_configuration_gap_in_terms_of_orbital_energies (Ks hg hu Ja Jb Jc : ℝ) (hKs : 0 < Ks) :
    2 * hu + Jb - (2 * hg + Ja) = 2 * (hu + 2 * Jc - Ks - (hg + Ja)) + Ja + Jb - 4 * Jc + 2 * Ks := by
  ring

end FactorisationOfEnergyDenominatorsInM
